import Mathlib

/-!
# Saturation current of a fin transistor with source resistance

An n-channel fin transistor with linear source resistance r is saturated and in steady state. Threshold and mobility are constant, and one current I crosses resistor and channel. The applied gate overdrive v = V_GS−V_T leaves the channel the internal overdrive uu = v−I·r. The gradual-channel square law gives I = (b/2)·uu² for uu ≥ 0, and zero otherwise. Here b = μ·C_ox·W/L (mobility μ, oxide capacitance per area C_ox, gated perimeter W, gate length L); b, r and v are positive.

Equating resistor and channel currents gives (b·r/2)·uu²+uu−v = 0. With s = √(1+2·b·r·v), its roots are the operating point u₊ = (s−1)/(b·r) and the unphysical, below-threshold u₋ = −(s+1)/(b·r).

The dimensionless variables are the degeneration xx = b·r·v, its half tt = b·r·v/2, and the fraction of overdrive lost in the resistor, yy = I·r/v. They obey yy = tt·(1−yy)².
-/

open Real

namespace SaturationCurrentOfAFinTransistor

/-- The quadratic (b·r/2)·uu² + uu − v in the internal overdrive, multiplied by 2·b·r, equals (1 + b·r·uu)² − (1 + 2·b·r·v). -/
theorem overdrive_quadratic_complete_square (b r v uu : ℝ) (hb : 0 < b) (hr : 0 < r) (hv : 0 < v) (huu : 0 < uu) :
    2 * b * r * (b * r / 2 * uu ^ 2 + uu - v) = (1 + b * r * uu) ^ 2 - (1 + 2 * b * r * v) := by
  ring

/-- At the internal overdrive u₊, the current (v − u₊)/r through the source resistor equals (1 + b·r·v − √(1 + 2·b·r·v))/(b·r²). -/
theorem resistor_current_at_operating_point (b r v : ℝ) (hb : 0 < b) (hr : 0 < r) (hv : 0 < v) :
    (v - (√(1 + 2 * b * r * v) - 1) / (b * r)) / r = (1 + b * r * v - √(1 + 2 * b * r * v)) / (b * r ^ 2) := by
  field_simp
  ring

/-- At the unphysical root u₋, the resistor current (v − u₋)/r would equal (1 + b·r·v + √(1 + 2·b·r·v))/(b·r²). -/
theorem resistor_current_at_unphysical_root (b r v : ℝ) (hb : 0 < b) (hr : 0 < r) (hv : 0 < v) :
    (v + (√(1 + 2 * b * r * v) + 1) / (b * r)) / r = (1 + b * r * v + √(1 + 2 * b * r * v)) / (b * r ^ 2) := by
  field_simp
  ring

/-- For tt > 0, the two expressions (1 + 2·tt − √(1 + 4·tt))/(2·tt) and 4·tt/(1 + √(1 + 4·tt))² for the fraction of overdrive lost in the resistor are equal. -/
theorem lost_overdrive_fraction_closed_forms_agree (tt : ℝ) (htt : 0 < tt) :
    (1 + 2 * tt - √(1 + 4 * tt)) / (2 * tt) = 4 * tt / (1 + √(1 + 4 * tt)) ^ 2 := by
  grind

/-- The half degeneration, written as the function yy/(1 − yy)² of the lost fraction yy, has derivative (1 + yy)/(1 − yy)³ for yy > 0 and yy ≠ 1. -/
theorem deriv_half_degeneration_wrt_lost_fraction (yy : ℝ) (hyy : 0 < yy) (hne : (1 - yy) ^ 2 ≠ 0) (hne1 : (1 - yy) ^ 3 ≠ 0) :
    deriv (fun yy ↦ yy / (1 - yy) ^ 2) yy = (1 + yy) / (1 - yy) ^ 3 := by
  have hder : HasDerivAt (fun yy ↦ yy / (1 - yy) ^ 2) _ yy :=
    (hasDerivAt_id' _).fun_div (((hasDerivAt_id' _).const_sub 1).fun_pow 2) hne
  rw [hder.deriv]
  grind

/-- For xx > 0 and s = √(1 + 2·xx), the degeneration xx times the derivative of ln(1 + s) with respect to xx equals (s − 1)/(2·s). -/
theorem log_derivative_of_one_add_root_wrt_degeneration (xx : ℝ) (hxx : 0 < xx) :
    xx * deriv (fun xx ↦ log (1 + √(1 + 2 * xx))) xx = (√(1 + 2 * xx) - 1) / (2 * √(1 + 2 * xx)) := by
  have hder : HasDerivAt (fun xx ↦ log (1 + √(1 + 2 * xx))) _ xx :=
    (((((hasDerivAt_id' _).const_mul 2).const_add 1).sqrt (by positivity)).const_add 1).log (by positivity)
  rw [hder.deriv]
  grind

/-- The transconductance, the derivative of the saturation current (1 + b·r·v − √(1 + 2·b·r·v))/(b·r²) with respect to the applied overdrive v at fixed b and r, equals (1 − 1/√(1 + 2·b·r·v))/r. -/
theorem transconductance_with_source_resistance (b r v : ℝ) (hb : 0 < b) (hr : 0 < r) (hv : 0 < v) :
    deriv (fun v ↦ (1 + b * r * v - √(1 + 2 * b * r * v)) / (b * r ^ 2)) v = (1 - 1 / √(1 + 2 * b * r * v)) / r := by
  have hder : HasDerivAt (fun v ↦ (1 + b * r * v - √(1 + 2 * b * r * v)) / (b * r ^ 2)) _ v :=
    ((((hasDerivAt_id' _).const_mul (b * r)).const_add 1).fun_sub ((((hasDerivAt_id' _).const_mul (2 * b * r)).const_add 1).sqrt (by positivity))).div_const (b * r ^ 2)
  rw [hder.deriv]
  field_simp

end SaturationCurrentOfAFinTransistor
